import Mathlib

/-!
# Two-step electron current through a redox complex between two contacts

A cobalt complex between a gold substrate and a gold tip passes electrons one at a time and relaxes fully after each transfer. The positive rate constants are ra and rb for reduction of the complex by substrate and tip, and oa and ob for its oxidation by substrate and tip. P is the probability that the complex is reduced, set to (ra + rb)/(ra + rb + oa + ob).

The level of the complex is the free energy of its relaxed reduced form minus that of its relaxed oxidised form. w is this level minus the midpoint of the two Fermi levels, divided by k_BT. For the function of w, the substrate's Fermi level lies 2k_BT above the tip's. The geometric mean of the reduction and oxidation rate constants at each contact is taken as independent of w, and is three times as large at the substrate as at the tip (κ_t). The function is the denominator of the current e·sinh(1)/D, multiplied by κ_t.
-/

open Real

namespace TwoStepElectronCurrentThroughA

/-- At the given probability P, the total rate of reduction of the complex by both contacts equals the total rate of its oxidation. -/
theorem total_reduction_rate_eq_total_oxidation_rate (ra rb oa ob P : ℝ) (hra : 0 < ra) (hrb : 0 < rb) (hoa : 0 < oa) (hob : 0 < ob)
    (eP : P = (ra + rb) / (ra + rb + oa + ob)) :
    (ra + rb) * (1 - P) = (oa + ob) * P := by
  subst eP
  field_simp
  ring

/-- At the given probability P, the net rate of electron transfer from the substrate to the complex is (ra·ob − oa·rb) divided by the sum of the four rate constants. -/
theorem net_rate_from_substrate_eq_rate_constant_quotient (ra rb oa ob P : ℝ) (hra : 0 < ra) (hrb : 0 < rb) (hoa : 0 < oa) (hob : 0 < ob)
    (eP : P = (ra + rb) / (ra + rb + oa + ob)) :
    ra * (1 - P) - oa * P = (ra * ob - oa * rb) / (ra + rb + oa + ob) := by
  subst eP
  field_simp
  ring

/-- The derivative with respect to w of the scaled current denominator cosh((w − 1)/2) + cosh((w + 1)/2)/3 is sinh((w − 1)/2)/2 + sinh((w + 1)/2)/6. -/
theorem deriv_current_denominator_for_coupling_ratio_three (w : ℝ) :
    deriv (fun w ↦ cosh ((w - 1) / 2) + cosh ((w + 1) / 2) / 3) w = sinh ((w - 1) / 2) / 2 + sinh ((w + 1) / 2) / 6 := by
  have hder : HasDerivAt (fun w ↦ cosh ((w - 1) / 2) + cosh ((w + 1) / 2) / 3) _ w :=
    (((hasDerivAt_id' _).sub_const 1).div_const 2).cosh.fun_add ((((hasDerivAt_id' _).add_const 1).div_const 2).cosh.div_const 3)
  rw [hder.deriv]
  ring

end TwoStepElectronCurrentThroughA
